import Mathlib

/-!
# Spin–orbit shifts and singlet–triplet couplings in the f² configuration

Two electrons occupy one f shell (l = 3) with a common radial function; other configurations are left out, and ħ = 1. The spin–orbit interaction ζ(l₁·s₁ + l₂·s₂), with a single constant ζ, is added to the Coulomb repulsion. L is a term's total orbital angular momentum and J a level's total angular momentum. A triplet level's first-order shift, in units of ζ, is [J(J+1) − L(L+1) − 2]/4. The part V = (ζ/2)(l₁−l₂)·(s₁−s₂) of the interaction couples a singlet to the triplets of the same J with L = J−1 and L = J+1; wm and wp are the respective squared matrix elements divided by ζ². The shift formula and the closed forms of wm and wp are taken as given, and L and J are treated as positive real numbers.
-/

open Real

namespace SpinOrbitShiftsAndSingletTriplet

/-- With weights 2J + 1, the first-order shift of the triplet level J = L + 1 cancels those of the levels J = L − 1 and J = L, so the barycentre shift of the triplet is zero at first order. -/
theorem weighted_first_order_shifts_cancel (L : ℝ) (hL : 0 < L) :
    (2 * L + 3) * (((L + 1) * (L + 1 + 1) - L * (L + 1) - 2) / 4) = (-(2 * L - 1)) * (((L - 1) * (L - 1 + 1) - L * (L + 1) - 2) / 4) - (2 * L + 1) * ((L * (L + 1) - L * (L + 1) - 2) / 4) := by
  ring

/-- The squared singlet–triplet couplings wm = J(49 − J²)/[4(2J + 1)] and wp = (J + 1)[49 − (J + 1)²]/[4(2J + 1)] add up to [48 − J(J + 1)]/4. -/
theorem squared_couplings_satisfy_sum_rule (J wm wp : ℝ) (hJ : 0 < J) (ewm : wm = J * (49 - J ^ 2) / (4 * (2 * J + 1)))
    (ewp : wp = (J + 1) * (49 - (J + 1) ^ 2) / (4 * (2 * J + 1))) :
    wm + wp = (48 - J * (J + 1)) / 4 := by
  subst ewp ewm
  field_simp
  ring

/-- The same closed forms of wm and wp, weighted by J − 1 and −(J + 2), the values of L·S in the two triplets, add up to [3J(J + 1) − 96]/4. -/
theorem squared_couplings_satisfy_weighted_sum_rule (J wm wp : ℝ) (hJ : 0 < J) (ewm : wm = J * (49 - J ^ 2) / (4 * (2 * J + 1)))
    (ewp : wp = (J + 1) * (49 - (J + 1) ^ 2) / (4 * (2 * J + 1))) :
    (J - 1) * wm - (J + 2) * wp = (3 * J * (J + 1) - 96) / 4 := by
  subst ewp ewm
  field_simp
  ring

end SpinOrbitShiftsAndSingletTriplet
